import Mathlib

/-!
# Screened on-site interaction from a single plasmon mode at real and imaginary frequency

Electrons on a lattice site repel each other with a bare interaction V. Their number N couples to one screening boson b, a plasmon of frequency ω₀, through the term λN(b + b†), with ħ = 1. The resulting frequency-dependent interaction is taken as the premise: U(ω) = V + 2λ²ω₀/(ω² − ω₀²). Its static value is U₀ = U(0) = V − 2λ²/ω₀, and at an imaginary frequency ω = iξ it equals U(iξ) = V − 2λ²ω₀/(ξ² + ω₀²).

In both theorems, om is the plasmon frequency ω₀ and la is the coupling strength λ. The symbol y is the real frequency ω in the first theorem, and the real number ξ of the imaginary frequency iξ in the second. All three are taken to be positive.
-/

open Real

namespace ScreenedOnSiteInteractionFromA

/-- At a positive real frequency ω ≠ ω₀, the screening term U(ω) − V = 2λ²ω₀/(ω² − ω₀²) equals λ²[1/(ω − ω₀) − 1/(ω + ω₀)], a difference of two simple poles at ω₀ and −ω₀. -/
theorem screening_term_splits_into_two_plasmon_poles (y om la : ℝ) (hy : 0 < y) (hom : 0 < om) (hla : 0 < la) (hne : y ^ 2 - om ^ 2 ≠ 0)
    (hne1 : y - om ≠ 0) :
    2 * la ^ 2 * om / (y ^ 2 - om ^ 2) = la ^ 2 * (1 / (y - om) - 1 / (y + om)) := by
  field_simp
  ring

/-- For ξ > 0, the excess of the interaction over its static value, U(iξ) − U₀ = 2λ²/ω₀ − 2λ²ω₀/(ξ² + ω₀²), divided by ξ², equals the Lorentzian (2λ²/ω₀)/(ξ² + ω₀²). -/
theorem imaginary_axis_excess_over_frequency_squared_is_lorentzian (y om la : ℝ) (hy : 0 < y) (hom : 0 < om) (hla : 0 < la) :
    (2 * la ^ 2 / om - 2 * la ^ 2 * om / (y ^ 2 + om ^ 2)) / y ^ 2 = 2 * la ^ 2 / om / (y ^ 2 + om ^ 2) := by
  field_simp
  ring

end ScreenedOnSiteInteractionFromA
